import Mathlib

/-!
# Ionic pressure in a diffuse layer and close-packing density

An electrolyte with divalent cations and monovalent anions borders a planar, positively charged electrode. The ions are points that follow the Boltzmann distribution in the mean potential. This potential is prescribed as an exponential decay: g * exp (-s) is its value times e/(k_BT), with e the elementary charge, k_B the Boltzmann constant and T the temperature. Here s is the distance from the electrode divided by the decay length, and g is the reduced potential at the electrode. In units of the bulk cation density, the cation density is exp ((-2) * g * exp (-s)) and the anion density is 2 * exp (g * exp (-s)). Their sum is also the ideal ionic pressure in units of k_BT times the bulk cation density.

Separately, equal spheres touch on a face-centred cubic lattice. A is the edge of the cubic cell, and A / √2 is the sphere diameter.
-/

open Real

namespace IonicPressureInADiffuseLayer

/-- For the prescribed exponential potential, the gradient of the ideal ionic pressure equals the electric force density, which is the charge density times minus the potential gradient, all in reduced units. -/
theorem ionic_pressure_gradient_eq_electric_force_density (s g : ℝ) (hs : 0 < s) (hg : 0 < g) :
    deriv (fun s ↦ exp ((-2) * g * exp (-s)) + 2 * exp (g * exp (-s))) s = (-deriv (fun s ↦ g * exp (-s)) s) * (2 * exp ((-2) * g * exp (-s)) - 2 * exp (g * exp (-s))) := by
  have hder1 : HasDerivAt (fun s ↦ exp ((-2) * g * exp (-s)) + 2 * exp (g * exp (-s))) _ s :=
    ((hasDerivAt_id' _).fun_neg.exp.const_mul ((-2) * g)).exp.fun_add (((hasDerivAt_id' _).fun_neg.exp.const_mul g).exp.const_mul 2)
  have hder2 : HasDerivAt (fun s ↦ g * exp (-s)) _ s :=
    (hasDerivAt_id' _).fun_neg.exp.const_mul g
  rw [hder1.deriv, hder2.deriv]
  ring

/-- The close-packing density, √2 divided by the cube of the sphere diameter, equals four spheres per volume of the cubic cell. -/
theorem fcc_close_packing_density_from_cell_edge (A : ℝ) (hA : 0 < A) :
    √2 / (A / √2) ^ 3 = 4 / A ^ 3 := by
  grind

end IonicPressureInADiffuseLayer
